import Mathlib

/-!
# Power window for the steady laser melting of a solder bump

A laser heats the top of a solder bump on a pad. In the steady state all the absorbed power flows through the solder to the pad and on to a stage of fixed temperature. The thermal resistances are constant: rs is that of the fully liquid bump, rp that between pad and stage. The melting temperature of the solder lies above the initial stage temperature by d1, and the highest temperature allowed at the top lies above the melting temperature by d2. The stage temperature is raised by t from its initial value.

The lower power limit, (d1 − t)/rp, brings the pad to the melting temperature. The upper power limit, (d1 + d2 − t)/(rp + rs), brings the top of the liquid bump to its highest allowed temperature. At the initial stage temperature, t = 0.
-/

open Real

namespace PowerWindowForTheSteadyLaser

/-- At the initial stage temperature, the upper power limit minus the lower one equals (d2·rp − d1·rs)/(rp·(rp + rs)). -/
theorem upper_sub_lower_power_limit_eq (rs rp d1 d2 : ℝ) (hrs : 0 < rs) (hrp : 0 < rp) (hd1 : 0 < d1) (hd2 : 0 < d2) :
    (d1 + d2) / (rp + rs) - d1 / rp = (d2 * rp - d1 * rs) / (rp * (rp + rs)) := by
  field_simp
  ring

/-- As the stage temperature is raised, the upper power limit minus the lower one grows at the rate rs/(rp·(rp + rs)) per unit of temperature. -/
theorem deriv_upper_sub_lower_power_limit_wrt_stage_temperature (rs rp t d1 d2 : ℝ) (hrs : 0 < rs) (hrp : 0 < rp) (ht : 0 < t) (hd1 : 0 < d1)
    (hd2 : 0 < d2) :
    deriv (fun t ↦ (d1 + d2 - t) / (rp + rs) - (d1 - t) / rp) t = rs / (rp * (rp + rs)) := by
  have hder : HasDerivAt (fun t ↦ (d1 + d2 - t) / (rp + rs) - (d1 - t) / rp) _ t :=
    (((hasDerivAt_id' _).const_sub (d1 + d2)).div_const (rp + rs)).fun_sub (((hasDerivAt_id' _).const_sub d1).div_const rp)
  rw [hder.deriv]
  field_simp
  ring

end PowerWindowForTheSteadyLaser
